import Mathlib

/-!
# Weak-field step factors of the exponential midpoint rule and ETRS in a driven two-band model

A two-band model of a crystal with gap Δ is driven at angular frequency w with coupling V: H = (Δ/2)σz + V cos(wt)σx. In the theorems, W = Δ/ħ is the gap angular frequency and tau is the time step, both positive. Exact propagation is compared with the exponential midpoint rule and the enforced time-reversal symmetry (ETRS) scheme. To first order in V, each step multiplies the drive component exp(−iwt) by a fixed interband factor:

exact: K_X = 2 sin((W − w)·tau/2)/(W − w),
midpoint: K_M = 2 sin(W·tau/2)/W,
ETRS: K_E = 2[sin(w·tau/2) + sin((W − w)·tau/2)]/W.

These expressions are taken as given and appear written out in the theorems. Where K_X ≠ 0, the relative amplitude error of this component is K_M/K_X − 1 for midpoint and K_E/K_X − 1 for ETRS.
-/

open Real

namespace WeakFieldStepFactorsOfThe

/-- At resonance, w = W, the midpoint and ETRS interband factors K_M and K_E are equal for every time step tau. -/
theorem midpoint_factor_eq_etrs_factor_at_resonance (W tau : ℝ) (hW : 0 < W) (htau : 0 < tau) :
    2 * sin (W * tau / 2) / W - 2 * (sin (W * tau / 2) + sin ((W - W) * tau / 2)) / W = 0 := by
  norm_num

/-- When the photon energy is half the gap, w = W/2, the ETRS interband factor K_E equals the exact factor K_X for every time step tau. -/
theorem etrs_factor_eq_exact_factor_at_half_gap (W tau : ℝ) (hW : 0 < W) (htau : 0 < tau) (hne : W - W / 2 ≠ 0) :
    2 * (sin (W / 2 * tau / 2) + sin ((W - W / 2) * tau / 2)) / W - 2 * sin ((W - W / 2) * tau / 2) / (W - W / 2) = 0 := by
  ring

/-- If sin(W·tau/2) ≠ 0, the derivative of the midpoint-to-exact ratio K_M/K_X with respect to the drive frequency w, at w = 0, is (tau/2)(cot y − 1/y), where y = W·tau/2. -/
theorem deriv_midpoint_to_exact_ratio_at_zero_frequency (W tau : ℝ) (hW : 0 < W) (htau : 0 < tau)
    (hne : 2 * sin ((W - 0) * tau / 2) / (W - 0) ≠ 0) (hne1 : W - 0 ≠ 0)
    (hne2 : sin (W * tau / 2) ≠ 0) :
    deriv (fun w ↦ 2 * sin (W * tau / 2) / W / (2 * sin ((W - w) * tau / 2) / (W - w))) 0 = tau / 2 * (cos (W * tau / 2) / sin (W * tau / 2) - 2 / (W * tau)) := by
  have hder : HasDerivAt (fun w ↦ 2 * sin (W * tau / 2) / W / (2 * sin ((W - w) * tau / 2) / (W - w))) _ 0 :=
    (hasDerivAt_const _ (2 * sin (W * tau / 2) / W)).fun_div ((((((hasDerivAt_id' _).const_sub W).mul_const tau).div_const 2).sin.const_mul 2).fun_div ((hasDerivAt_id' _).const_sub W) (by positivity)) (by positivity)
  rw [hder.deriv]
  grind

end WeakFieldStepFactorsOfThe
